import Mathlib

/-!
# Charge transfer across a polar LaAlO₃ film between SrTiO₃ and a metal

A LaAlO₃ film of thickness tt lies on SrTiO₃(001) under a metal cap. Electrons can pass from the metal to a thin sheet at the oxide interface, leaving positive charge on the metal face. The film responds linearly with absolute permittivity ep, and the displacement vanishes in the substrate and the metal. The elementary charge is q > 0, and n is the number of electrons transferred per area. The polar planes act on average like sheets +s0 at the interface and −s0 at the metal, with s0 = q/(2a²) and a the in-plane lattice constant. De > 0 is the metal's work function minus the electron affinity of SrTiO₃, us the energy change per area, and tcs = ep·De/(q·s0) the critical thickness. The density nst = (s0/q)(1 − tcs/tt) is the transferred density when tt > tcs.
-/

open Real

namespace ChargeTransferAcrossAPolarLaalo

/-- The energy change per area, quadratic in the transferred density n, equals q²·tt/(2·ep) times (n − nst)² − nst². -/
theorem transfer_energy_complete_square (ep q n s0 De tt tcs nst us : ℝ) (hep : 0 < ep) (hq : 0 < q) (hn : 0 < n) (hs0 : 0 < s0)
    (hDe : 0 < De) (htt : 0 < tt) (etcs : tcs = ep * De / (q * s0))
    (enst : nst = s0 / q * (1 - tcs / tt))
    (eus : us = (De - q * s0 * tt / ep) * n + q ^ 2 * tt * n ^ 2 / (2 * ep)) :
    us = q ^ 2 * tt / (2 * ep) * ((n - nst) ^ 2 - nst ^ 2) := by
  subst eus enst etcs
  field_simp
  ring

/-- At the transferred density nst, the energy change per area is −q²·tt·nst²/(2·ep). -/
theorem transfer_energy_at_nst (ep q s0 De tt tcs nst : ℝ) (hep : 0 < ep) (hq : 0 < q) (hs0 : 0 < s0) (hDe : 0 < De)
    (htt : 0 < tt) (etcs : tcs = ep * De / (q * s0)) (enst : nst = s0 / q * (1 - tcs / tt)) :
    (De - q * s0 * tt / ep) * nst + q ^ 2 * tt * nst ^ 2 / (2 * ep) = (-q ^ 2) * tt * nst ^ 2 / (2 * ep) := by
  subst enst etcs
  field_simp
  ring

/-- At the transferred density nst, the mean field in the film, (s0 − q·nst)/ep, equals De/(q·tt). -/
theorem mean_field_at_nst (ep q s0 De tt tcs nst : ℝ) (hep : 0 < ep) (hq : 0 < q) (hs0 : 0 < s0) (hDe : 0 < De)
    (htt : 0 < tt) (etcs : tcs = ep * De / (q * s0)) (enst : nst = s0 / q * (1 - tcs / tt)) :
    (s0 - q * nst) / ep = De / (q * tt) := by
  subst enst etcs
  field_simp
  ring

/-- The derivative of the expression for nst with respect to the film thickness, taken at the critical thickness tcs, is s0/(q·tcs). -/
theorem deriv_nst_at_critical_thickness (ep q s0 De tcs : ℝ) (hep : 0 < ep) (hq : 0 < q) (hs0 : 0 < s0) (hDe : 0 < De)
    (etcs : tcs = ep * De / (q * s0)) :
    deriv (fun tt ↦ s0 / q * (1 - ep * De / (q * s0) / tt)) tcs = s0 / (q * tcs) := by
  subst etcs
  have hder : HasDerivAt (fun tt ↦ s0 / q * (1 - ep * De / (q * s0) / tt)) _ (ep * De / (q * s0)) :=
    (((hasDerivAt_const _ (ep * De / (q * s0))).fun_div (hasDerivAt_id' _) (by positivity)).const_sub 1).const_mul (s0 / q)
  rw [hder.deriv]
  field_simp
  ring

end ChargeTransferAcrossAPolarLaalo
